import Mathlib

/-!
# Indium consumed by intermetallic growth during a heating ramp

An indium layer between two gold pads is heated at a constant rate r from T₀ to its melting point Tₘ. At each planar interface an intermetallic of thickness x, initially zero, is assumed to grow by d(x²)/dt = k(T) = k₀·exp(−Q/(RT)) while indium remains. With u = Q/(RT), this gives x² = (k₀Q/(Rr))·[G(uₘ) − G(u₀)] at Tₘ, where G(a) is the integral of exp(−u)/u² from a to ∞. A closed-form approximation drops G(u₀) and replaces G(uₘ) by its leading term exp(−uₘ)/uₘ², obtained by integration by parts.

In the theorems, w is the dimensionless variable u, kk is the growth prefactor k₀, qq the activation energy Q, gg the gas constant R, rr the heating rate r, and tt the absolute temperature T, taken as Tₘ at the end of the ramp. All are positive.
-/

open Real

namespace IndiumConsumedByIntermetallicGrowthDuring

/-- For u > 0, the derivative of −exp(−u)/u² with respect to u is exp(−u)/u² + 2·exp(−u)/u³, the integrand of G plus a correction term. -/
theorem deriv_leading_term_of_arrhenius_integral (w : ℝ) (hw : 0 < w) :
    deriv (fun w ↦ (-exp (-w)) / w ^ 2) w = exp (-w) / w ^ 2 + 2 * exp (-w) / w ^ 3 := by
  have hder : HasDerivAt (fun w ↦ (-exp (-w)) / w ^ 2) _ w :=
    (hasDerivAt_id' _).fun_neg.exp.fun_neg.fun_div ((hasDerivAt_id' _).fun_pow 2) (by positivity)
  rw [hder.deriv]
  field_simp
  ring

/-- The leading-term expression for the squared intermetallic thickness, (k₀Q/(Rr))·exp(−u)/u² with u = Q/(RT), equals the growth constant k(T) times the effective hold time RT²/(Qr). -/
theorem leading_term_eq_growth_constant_mul_hold_time (kk qq gg rr tt : ℝ) (hkk : 0 < kk) (hqq : 0 < qq) (hgg : 0 < gg) (hrr : 0 < rr)
    (htt : 0 < tt) :
    kk * qq / (gg * rr) * exp ((-qq) / (gg * tt)) / (qq / (gg * tt)) ^ 2 = kk * exp ((-qq) / (gg * tt)) * gg * tt ^ 2 / (qq * rr) := by
  field_simp

end IndiumConsumedByIntermetallicGrowthDuring
